import Mathlib

/-!
# Poole–Frenkel emission from a Coulombic trap in three dimensions

A Coulombic trap in a dielectric of permittivity ε emits an electron at temperature T in a uniform field F, which leaves the bound level unshifted. Escape is classical, along straight rays at angle θ to the field's force. Downhill rays (θ < π/2) have their barrier lowered by ΔE₀√(cos θ), where ΔE₀ = √(q³F/(πε)) and q is the elementary charge. Uphill rays are assumed to keep their zero-field rate. Averaging the Boltzmann factors over directions gives the rate enhancement

Γ = 1/2 + ∫₀¹ s·exp(gs·s) ds = 1/2 + (1 + (gs − 1)·exp(gs))/gs².

In the theorems, s is √(cos θ); gs is the single dimensionless quantity ΔE₀/(kT), with k Boltzmann's constant; ds is the axial barrier lowering ΔE₀ (not a differential); and bs is 1/(kT), so gs = ds·bs. The field reduces the activation energy by ∂(ln Γ)/∂bs at fixed ds.
-/

open Real

namespace PooleFrenkelEmissionFromACoulombic

/-- For positive gs and s, the derivative of (gs·s − 1)·exp(gs·s)/gs² with respect to s is s·exp(gs·s), the integrand of the downhill contribution to the enhancement Γ. -/
theorem antiderivative_of_downhill_emission_integrand (gs s : ℝ) (hgs : 0 < gs) (hs : 0 < s) :
    deriv (fun s ↦ (gs * s - 1) * exp (gs * s) / gs ^ 2) s = s * exp (gs * s) := by
  have hder : HasDerivAt (fun s ↦ (gs * s - 1) * exp (gs * s) / gs ^ 2) _ s :=
    ((((hasDerivAt_id' _).const_mul gs).sub_const 1).fun_mul ((hasDerivAt_id' _).const_mul gs).exp).div_const (gs ^ 2)
  rw [hder.deriv]
  field_simp
  ring

/-- For positive gs, the derivative of the closed-form enhancement Γ with respect to gs is Γ′ = ((gs² − 2·gs + 2)·exp(gs) − 2)/gs³. -/
theorem derivative_of_enhancement_wrt_reduced_barrier_lowering (gs : ℝ) (hgs : 0 < gs) :
    deriv (fun gs ↦ 1 / 2 + (1 + (gs - 1) * exp gs) / gs ^ 2) gs = ((gs ^ 2 - 2 * gs + 2) * exp gs - 2) / gs ^ 3 := by
  have hder : HasDerivAt (fun gs ↦ 1 / 2 + (1 + (gs - 1) * exp gs) / gs ^ 2) _ gs :=
    (((((hasDerivAt_id' _).sub_const 1).fun_mul (hasDerivAt_id' _).exp).const_add 1).fun_div ((hasDerivAt_id' _).fun_pow 2) (by positivity)).const_add (1 / 2)
  rw [hder.deriv]
  field_simp
  ring

/-- For positive ds and bs and nonzero Γ, the derivative of ln Γ with respect to bs = 1/(kT) at fixed axial barrier lowering ds is ds·Γ′/Γ. Here Γ and Γ′ are the closed forms of the enhancement and of its derivative with respect to gs, taken at gs = ds·bs. -/
theorem derivative_of_log_enhancement_wrt_inverse_thermal_energy (ds bs : ℝ) (hds : 0 < ds) (hbs : 0 < bs)
    (hne : 1 / 2 + (1 + (ds * bs - 1) * exp (ds * bs)) / (ds * bs) ^ 2 ≠ 0) :
    deriv (fun bs ↦ log (1 / 2 + (1 + (ds * bs - 1) * exp (ds * bs)) / (ds * bs) ^ 2)) bs = ds * ((((ds * bs) ^ 2 - 2 * ds * bs + 2) * exp (ds * bs) - 2) / (ds * bs) ^ 3) / (1 / 2 + (1 + (ds * bs - 1) * exp (ds * bs)) / (ds * bs) ^ 2) := by
  have hder : HasDerivAt (fun bs ↦ log (1 / 2 + (1 + (ds * bs - 1) * exp (ds * bs)) / (ds * bs) ^ 2)) _ bs :=
    (((((((hasDerivAt_id' _).const_mul ds).sub_const 1).fun_mul ((hasDerivAt_id' _).const_mul ds).exp).const_add 1).fun_div (((hasDerivAt_id' _).const_mul ds).fun_pow 2) (by positivity)).const_add (1 / 2)).log hne
  rw [hder.deriv]
  field_simp
  ring

end PooleFrenkelEmissionFromACoulombic
